import Mathlib

/-!
# Extra copper after a potential step: time-integrated surplus and sensitivities of the inferred parameters

Cu²⁺ diffuses to an electrode through a Nernst layer of constant thickness L with constant diffusion coefficient Df. The outer edge stays at the bath concentration cbs. From a steady state, the surface concentration drops from cc to zero and stays there; deposited copper doesn't redissolve. The concentration surplus over the new steady profile, integrated over all later time, is (cc/Df)(L·x/3 − x²/2 + x³/(6L)) at distance x from the electrode.

Js0 and Js are the steady fluxes towards the electrode before the step and long after it, and Gs is the extra copper deposited per area beyond the flux Js. From these one infers the surface concentration before the step, fc = cbs(1 − Js0/Js), the layer thickness fd = 3Gs/fc and the diffusion coefficient fD = Js·fd/cbs. A relative sensitivity is a partial derivative times the input over the output, with the other measured inputs and cbs fixed.
-/

open Real

namespace ExtraCopperAfterAPotentialStep

/-- The formula for the time-integrated concentration surplus gives zero at the outer edge of the Nernst layer, x = L. -/
theorem integrated_surplus_zero_at_outer_edge (L cc Df : ℝ) (hL : 0 < L) (hcc : 0 < cc) (hDf : 0 < Df) :
    cc / Df * (L * L / 3 - L ^ 2 / 2 + L ^ 3 / (6 * L)) = 0 := by
  field_simp
  ring

/-- The relative sensitivity of the inferred surface concentration fc to the limiting flux Js is Js0/(Js − Js0). -/
theorem surface_concentration_sensitivity_to_limiting_flux (Js Js0 cbs fc : ℝ) (hJs : 0 < Js) (hJs0 : 0 < Js0) (hcbs : 0 < cbs) (hne : fc ≠ 0)
    (hne1 : Js - Js0 ≠ 0) (efc : fc = cbs * (1 - Js0 / Js)) :
    Js * deriv (fun Js ↦ cbs * (1 - Js0 / Js)) Js / fc = Js0 / (Js - Js0) := by
  subst efc
  have hder : HasDerivAt (fun Js ↦ cbs * (1 - Js0 / Js)) _ Js :=
    (((hasDerivAt_const _ Js0).fun_div (hasDerivAt_id' _) (by positivity)).const_sub 1).const_mul cbs
  rw [hder.deriv]
  field_simp
  ring

/-- The relative sensitivity of the inferred surface concentration fc to the flux before the step, Js0, is −Js0/(Js − Js0). -/
theorem surface_concentration_sensitivity_to_initial_flux (Js Js0 cbs fc : ℝ) (hJs : 0 < Js) (hJs0 : 0 < Js0) (hcbs : 0 < cbs) (hne : fc ≠ 0)
    (hne1 : Js - Js0 ≠ 0) (efc : fc = cbs * (1 - Js0 / Js)) :
    Js0 * deriv (fun Js0 ↦ cbs * (1 - Js0 / Js)) Js0 / fc = (-Js0) / (Js - Js0) := by
  subst efc
  have hder : HasDerivAt (fun Js0 ↦ cbs * (1 - Js0 / Js)) _ Js0 :=
    (((hasDerivAt_id' _).div_const Js).const_sub 1).const_mul cbs
  rw [hder.deriv]
  field_simp

/-- The relative sensitivity of the inferred layer thickness fd to the limiting flux Js is −Js0/(Js − Js0). -/
theorem layer_thickness_sensitivity_to_limiting_flux (Gs Js Js0 cbs fc fd : ℝ) (hGs : 0 < Gs) (hJs : 0 < Js) (hJs0 : 0 < Js0) (hcbs : 0 < cbs)
    (hne : fc ≠ 0) (hne1 : fd ≠ 0) (hne2 : cbs * (1 - Js0 / Js) ≠ 0) (hne3 : Js - Js0 ≠ 0)
    (efc : fc = cbs * (1 - Js0 / Js)) (efd : fd = 3 * Gs / fc) :
    Js * deriv (fun Js ↦ 3 * Gs / (cbs * (1 - Js0 / Js))) Js / fd = (-Js0) / (Js - Js0) := by
  subst efd efc
  have hder : HasDerivAt (fun Js ↦ 3 * Gs / (cbs * (1 - Js0 / Js))) _ Js :=
    (hasDerivAt_const _ (3 * Gs)).fun_div ((((hasDerivAt_const _ Js0).fun_div (hasDerivAt_id' _) (by positivity)).const_sub 1).const_mul cbs) hne2
  rw [hder.deriv]
  field_simp
  ring

/-- The relative sensitivity of the inferred layer thickness fd to the flux before the step, Js0, is Js0/(Js − Js0). -/
theorem layer_thickness_sensitivity_to_initial_flux (Gs Js Js0 cbs fc fd : ℝ) (hGs : 0 < Gs) (hJs : 0 < Js) (hJs0 : 0 < Js0) (hcbs : 0 < cbs)
    (hne : fc ≠ 0) (hne1 : fd ≠ 0) (hne2 : cbs * (1 - Js0 / Js) ≠ 0) (hne3 : Js - Js0 ≠ 0)
    (efc : fc = cbs * (1 - Js0 / Js)) (efd : fd = 3 * Gs / fc) :
    Js0 * deriv (fun Js0 ↦ 3 * Gs / (cbs * (1 - Js0 / Js))) Js0 / fd = Js0 / (Js - Js0) := by
  subst efd efc
  have hder : HasDerivAt (fun Js0 ↦ 3 * Gs / (cbs * (1 - Js0 / Js))) _ Js0 :=
    (hasDerivAt_const _ (3 * Gs)).fun_div ((((hasDerivAt_id' _).div_const Js).const_sub 1).const_mul cbs) hne2
  rw [hder.deriv]
  field_simp
  ring

/-- The relative sensitivity of the inferred diffusion coefficient fD to the limiting flux Js is 1 − Js0/(Js − Js0). -/
theorem diffusion_coefficient_sensitivity_to_limiting_flux (Gs Js Js0 cbs fc fd fD : ℝ) (hGs : 0 < Gs) (hJs : 0 < Js) (hJs0 : 0 < Js0)
    (hcbs : 0 < cbs) (hne : fc ≠ 0) (hne1 : fD ≠ 0) (hne2 : cbs * (1 - Js0 / Js) ≠ 0)
    (hne3 : Js - Js0 ≠ 0) (efc : fc = cbs * (1 - Js0 / Js)) (efd : fd = 3 * Gs / fc)
    (efD : fD = Js * fd / cbs) :
    Js * deriv (fun Js ↦ Js * (3 * Gs / (cbs * (1 - Js0 / Js))) / cbs) Js / fD = 1 - Js0 / (Js - Js0) := by
  subst efD efd efc
  have hder : HasDerivAt (fun Js ↦ Js * (3 * Gs / (cbs * (1 - Js0 / Js))) / cbs) _ Js :=
    ((hasDerivAt_id' _).fun_mul ((hasDerivAt_const _ (3 * Gs)).fun_div ((((hasDerivAt_const _ Js0).fun_div (hasDerivAt_id' _) (by positivity)).const_sub 1).const_mul cbs) hne2)).div_const cbs
  rw [hder.deriv]
  field_simp
  ring

/-- The relative sensitivity of the inferred diffusion coefficient fD to the flux before the step, Js0, is Js0/(Js − Js0). -/
theorem diffusion_coefficient_sensitivity_to_initial_flux (Gs Js Js0 cbs fc fd fD : ℝ) (hGs : 0 < Gs) (hJs : 0 < Js) (hJs0 : 0 < Js0)
    (hcbs : 0 < cbs) (hne : fc ≠ 0) (hne1 : fD ≠ 0) (hne2 : cbs * (1 - Js0 / Js) ≠ 0)
    (hne3 : Js - Js0 ≠ 0) (efc : fc = cbs * (1 - Js0 / Js)) (efd : fd = 3 * Gs / fc)
    (efD : fD = Js * fd / cbs) :
    Js0 * deriv (fun Js0 ↦ Js * (3 * Gs / (cbs * (1 - Js0 / Js))) / cbs) Js0 / fD = Js0 / (Js - Js0) := by
  subst efD efd efc
  have hder : HasDerivAt (fun Js0 ↦ Js * (3 * Gs / (cbs * (1 - Js0 / Js))) / cbs) _ Js0 :=
    (((hasDerivAt_const _ (3 * Gs)).fun_div ((((hasDerivAt_id' _).div_const Js).const_sub 1).const_mul cbs) hne2).const_mul Js).div_const cbs
  rw [hder.deriv]
  field_simp
  ring

end ExtraCopperAfterAPotentialStep
